import Mathlib

/-!
# Time reversal and reciprocity in gas–wall scattering

A gas molecule scatters from a wall. In a one-dimensional model, a molecule of mass mg collides elastically with a free wall atom of mass mw; positions and velocities count positive into the wall. The velocities of molecule and atom are vi and V before the collision, vo and Vo after it. The atom is at Q when the molecule crosses the plane at 0 inward, and at Qo when it crosses outward. The collision occurs at zc, the reversed one at zr.

For diffuse reflection, ms is the molecular mass and ks is Boltzmann's constant times the wall temperature. The arriving molecule has speed w, the leaving one v; ph and th are the angles of the reversed arrival velocity and the leaving velocity to the outward normal. f0w and f0 are the Maxwellian velocity densities, Rdw and Rd the diffuse kernel's probability densities, at (w, ph) and (v, th).
-/

open Real

namespace TimeReversalAndReciprocityInGas

/-- If molecule and wall atom collide again with their final velocities reversed, the molecule leaves with its original incident velocity reversed. -/
theorem reversed_collision_returns_molecule_velocity (mg mw vi V Vo vo : ℝ) (hmg : 0 < mg) (hmw : 0 < mw) (hvi : 0 < vi) (hV : 0 < V)
    (eVo : Vo = ((mw - mg) * V + 2 * mg * vi) / (mg + mw))
    (evo : vo = ((mg - mw) * vi + 2 * mw * V) / (mg + mw)) :
    ((mg - mw) * (-vo) + 2 * mw * (-Vo)) / (mg + mw) = -vi := by
  subst evo eVo
  field_simp
  ring

/-- In the reversed motion, with molecule and wall atom leaving the collision at −vi and −V, the wall atom is back at its original position Q when the molecule reaches the plane again. -/
theorem reversed_collision_returns_wall_atom_position (mg mw vi Q V Vo vo zc Qo zr : ℝ) (hmg : 0 < mg) (hmw : 0 < mw) (hvi : 0 < vi)
    (hQ : 0 < Q) (hV : 0 < V) (hne : vi - V ≠ 0) (hne1 : vo ≠ 0) (hne2 : Vo - vo ≠ 0)
    (eVo : Vo = ((mw - mg) * V + 2 * mg * vi) / (mg + mw))
    (evo : vo = ((mg - mw) * vi + 2 * mw * V) / (mg + mw)) (ezc : zc = vi * Q / (vi - V))
    (eQo : Qo = zc - Vo * zc / vo) (ezr : zr = (-vo) * Qo / (Vo - vo)) :
    zr - V * zr / vi = Q := by
  subst ezr eQo ezc evo eVo
  grind

/-- The diffuse kernel satisfies reciprocity: weighted with the Maxwellian flux of the arriving molecules, the densities for a scattering event and for its time-reversed partner are equal. -/
theorem diffuse_kernel_reciprocity (ms ks v th w ph Rd Rdw f0 f0w : ℝ) (hms : 0 < ms) (hks : 0 < ks) (hv : 0 < v)
    (hth : 0 < th) (hw : 0 < w) (hph : 0 < ph)
    (eRd : Rd = ms ^ 2 / (2 * π * ks ^ 2) * v * cos th * exp ((-ms) * v ^ 2 / (2 * ks)))
    (eRdw : Rdw = ms ^ 2 / (2 * π * ks ^ 2) * w * cos ph * exp ((-ms) * w ^ 2 / (2 * ks)))
    (ef0 : f0 = (√(ms / (2 * π * ks))) ^ 3 * exp ((-ms) * v ^ 2 / (2 * ks)))
    (ef0w : f0w = (√(ms / (2 * π * ks))) ^ 3 * exp ((-ms) * w ^ 2 / (2 * ks))) :
    w * cos ph * f0w * Rd = v * cos th * f0 * Rdw := by
  subst ef0w ef0 eRdw eRd
  ring

end TimeReversalAndReciprocityInGas
